import Mathlib

/-!
# Photoionisation of a one-electron atom from 1s: Coulomb and plane-wave cross sections

Weak, linearly polarised light ionises a nonrelativistic one-electron atom from its 1s state, in the electric dipole approximation. The nucleus is a fixed point charge Z. Lengths are in a₀/Z and energies in Z² hartree. The outgoing electron has wave number k > 0, so the photon energy is (1 + k²)/2. D2 is the square of the radial dipole integral between the 1s function and the Coulomb p wave normalised per unit energy. phik is the 1s wave function in momentum space at wave number k. With α the fine-structure constant, the cross section is (2⁹π²/3) α (a₀/Z)² g for the Coulomb final state and (2⁸π/3) α (a₀/Z)² gB for a plane-wave final state with the momentum form of the dipole amplitude. The formulas for D2, phik, g and gB are given as hypotheses.
-/

open Real

namespace PhotoionisationOfAOneElectronAtom

/-- With the given squared radial dipole integral D2, the golden-rule expression 4π²/3 times photon energy times D2 equals (2⁹π²/3) g, the Stobbe cross section in units of α(a₀/Z)². -/
theorem coulomb_cross_section_from_squared_radial_integral (k D2 g : ℝ) (hk : 0 < k) (hne : (1 - exp ((-2) * π / k)) * (1 + k ^ 2) ^ 5 ≠ 0)
    (hne1 : (1 - exp ((-2) * π / k)) * (1 + k ^ 2) ^ 4 ≠ 0)
    (eD2 : D2 = 2 ^ 8 * exp ((-4) * arctan k / k) / ((1 - exp ((-2) * π / k)) * (1 + k ^ 2) ^ 5))
    (eg : g = exp ((-4) * arctan k / k) / ((1 - exp ((-2) * π / k)) * (1 + k ^ 2) ^ 4)) :
    4 * π ^ 2 / 3 * (1 + k ^ 2) / 2 * D2 = 2 ^ 9 * π ^ 2 / 3 * g := by
  subst eg eD2
  field_simp
  ring

/-- With the given 1s momentum-space wave function, the golden-rule expression for a plane-wave final state in the momentum form equals (2⁸π/3) k³/(1 + k²)⁵, the Born cross section in units of α(a₀/Z)². -/
theorem plane_wave_cross_section_from_momentum_wave_function (k gB phik : ℝ) (hk : 0 < k) (egB : gB = k ^ 3 / (1 + k ^ 2) ^ 5)
    (ephik : phik = 2 * √2 / (π * (1 + k ^ 2) ^ 2)) :
    4 * π ^ 2 * (1 + k ^ 2) / 2 * k * (4 * π / 3) * k ^ 2 * phik ^ 2 / ((1 + k ^ 2) / 2) ^ 2 = 2 ^ 8 * π / 3 * gB := by
  subst ephik egB
  field_simp
  rw [Real.sq_sqrt (by positivity)]
  ring

end PhotoionisationOfAOneElectronAtom
